import Mathlib

/-!
# Greedy placement of leak detectors in an exhaust duct network

Leak scenarios carry weights, and each detector covers a fixed set of them. The greedy rule always adds the detector with the largest gain in covered weight.

For three detectors, u1, u2, u3 are the gains of the successive greedy steps, and q3 = 1 − 1/3 = 2/3. Each step gives a ceiling on the weight any three detectors can cover: the weight covered before the step plus three times its gain. The ceilings are averaged with the step weights b1 = q3²/(3(1 − q3³)), b2 = q3/(3(1 − q3³)) and b3 = 1/(3(1 − q3³)).

The two-detector example has enclosures a and c of weight 1 + x and b and d of weight 1, with x > 0. The possible detectors cover {a, b}, {c, d} and {a, c}. Greedy takes {a, c} first, then either other one; the best pair covers all four enclosures.
-/

open Real

namespace GreedyPlacementOfLeakDetectorsIn

/-- For three detectors, the average of the three ceilings with the step weights b1, b2, b3 equals the total weight covered by greedy divided by 1 − q3³. -/
theorem weighted_average_of_three_greedy_ceilings (u1 u2 u3 q3 b1 b2 b3 : ℝ) (hu1 : 0 < u1) (hu2 : 0 < u2) (hu3 : 0 < u3)
    (hne : 3 * (1 - q3 ^ 3) ≠ 0) (hne1 : 1 - q3 ^ 3 ≠ 0) (eq3 : q3 = 2 / 3)
    (eb1 : b1 = q3 ^ 2 / (3 * (1 - q3 ^ 3))) (eb2 : b2 = q3 / (3 * (1 - q3 ^ 3)))
    (eb3 : b3 = 1 / (3 * (1 - q3 ^ 3))) :
    b1 * 3 * u1 + b2 * (u1 + 3 * u2) + b3 * (u1 + u2 + 3 * u3) = (u1 + u2 + u3) / (1 - q3 ^ 3) := by
  subst eb3 eb2 eb1 eq3
  ring

/-- In the two-detector example, the ratio of the weight covered by greedy, 2(1 + x) + 1, to that covered by the best pair, 2(1 + x) + 2, equals (3 + 2x)/(4 + 2x). -/
theorem greedy_to_optimal_coverage_ratio_two_detectors (x : ℝ) (hx : 0 < x) :
    (2 * (1 + x) + 1) / (2 * (1 + x) + 2) = (3 + 2 * x) / (4 + 2 * x) := by
  ring

end GreedyPlacementOfLeakDetectorsIn
